# Creator and annihilator strings around the vacuum projector are matrix units for finitely many fermionic modes

**Q.** Take one mode: an annihilator $a$ and a creator $c$ with $a^2=c^2=0$ and $ac+ca=1$. What can bare algebra know about its two states?

**A.** It knows all four transition operators. Put $P=ac$. Replacing $ac$ by $1-ca$ gives
$$cP=c(1-ca)=c,\qquad Pa=(1-ca)a=a,\qquad cPa=ca .$$
So $P,\ c,\ a,\ ca$ play the roles of $|0\rangle\langle 0|,\ |1\rangle\langle 0|,\ |0\rangle\langle 1|,\ |1\rangle\langle 1|$. They multiply accordingly: for instance $a\cdot c=P$ and $c\cdot c=0$. The diagonal ones sum to $ac+ca=1$.

For $M$ modes $p=0,\dots,M-1$, let $P=\prod_p a_pc_p$. For sets of modes $S,T$, let $c_S$ be the product of creators in increasing order, $r_T$ the product of annihilators in decreasing order, and $e_{ST}=c_SPr_T$. The claim is
$$e_{ST}e_{UV}=\delta_{TU}\,e_{SV},\qquad \sum_S e_{SS}=1 .$$

**Q.** Where does the formal version put the Hilbert space?

**A.** There is none. `R` is any ring, and `a` and `c` are families indexed by `Fin M`.

In Lean 4 with Mathlib:

```lean
import Mathlib

open Matrix

namespace FermionMatrixUnits

variable {M : ℕ} {R : Type*} [Ring R] {a c : Fin M → R}

/-- The canonical anticommutation relations for annihilators `a p` and creators `c p`
of `M` fermionic modes in a ring. -/
structure IsCAR (a c : Fin M → R) : Prop where
  ann_sq : ∀ p, a p * a p = 0
  cre_sq : ∀ p, c p * c p = 0
  ann_ann : ∀ p q, a p * a q + a q * a p = 0
  cre_cre : ∀ p q, c p * c q + c q * c p = 0
  ann_cre : ∀ p q, a p * c q + c q * a p = if p = q then 1 else 0
```

Nothing says that `c p` is the adjoint of `a p`; in Fock space it would be. The squares are separate fields because $2a_p^2=0$ does not give $a_p^2=0$ in every ring.

**Q.** And the ordering, which fixes the signs?

**A.** It is fixed by the list of modes. `List.finRange M` is increasing, `annihilators` reverses it, and a mode outside the set contributes a factor 1.

```lean
/-- The product of the creators of the modes in the list `l` that belong to `S`, in the order of
`l`. -/
def creators (c : Fin M → R) (S : Finset (Fin M)) (l : List (Fin M)) : R :=
  (l.map fun p => if p ∈ S then c p else 1).prod

/-- The product of the annihilators of the modes in the list `l` that belong to `T`, in the reverse
order of `l`. -/
def annihilators (a : Fin M → R) (T : Finset (Fin M)) (l : List (Fin M)) : R :=
  (l.reverse.map fun p => if p ∈ T then a p else 1).prod

/-- The product of `a p * c p` over the modes in the list `l`. -/
def vac (a c : Fin M → R) (l : List (Fin M)) : R :=
  (l.map fun p => a p * c p).prod

/-- The operator `e_ST = c_S P r_T`: increasing creator string, product of all `a p * c p`,
decreasing annihilator string. -/
def matrixUnit (a c : Fin M → R) (S T : Finset (Fin M)) : R :=
  creators c S (List.finRange M) * vac a c (List.finRange M) *
    annihilators a T (List.finRange M)
```

In Fock space `vac` over all modes is the vacuum projector, and `matrixUnit a c S T` is $|S\rangle\langle T|$ for the occupation-number states $|S\rangle=c_S|0\rangle$, where $|0\rangle$ is the normalised vacuum and the increasing order in $c_S$ fixes the sign. With $M=0$ the only matrix unit is 1.

**Q.** Why does $P$ behave like a vacuum projector if no vacuum vector was assumed?

**A.** For $p\ne q$, two sign changes cancel:
$$a_pa_qc_q=-a_qa_pc_q=a_qc_qa_p,\qquad c_pa_qc_q=-a_qc_pc_q=a_qc_qc_p .$$
In $a_pP$, move $a_p$ right until it meets its own pair, where $a_pa_pc_p=0$. In $Pc_p$, move $c_p$ left until $a_pc_pc_p=0$. Hence $a_pP=0=Pc_p$. Also $a_qc_qP=(1-c_qa_q)P=P$ for each $q$, so $P^2=P$.

The next four lemmas record how a string grows by one mode, the commutation, and the two annihilation rules, the last two by induction on the list.

```lean
/-- Putting a mode in front of the list adds a factor at the right end of the string: its
annihilator if the mode is in `T`, and 1 otherwise. -/
theorem annihilators_cons (a : Fin M → R) (T : Finset (Fin M)) (p : Fin M)
    (l : List (Fin M)) :
    annihilators a T (p :: l) = annihilators a T l * (if p ∈ T then a p else 1) := by
  simp only [annihilators, List.reverse_cons, List.map_append, List.prod_append,
    List.map_cons, List.map_nil, List.prod_singleton]

/-- The annihilator and the creator of one mode commute with `a q * c q` of another mode. -/
theorem IsCAR.commute_pair (h : IsCAR a c) {p q : Fin M} (hpq : p ≠ q) :
    Commute (a p) (a q * c q) ∧ Commute (c p) (a q * c q) := by
  have h1 := h.ann_cre p q
  have h2 := h.ann_cre q p
  rw [if_neg hpq] at h1
  rw [if_neg hpq.symm] at h2
  constructor
  · show a p * (a q * c q) = a q * c q * a p
    linear_combination (norm := noncomm_ring) h.ann_ann p q * c q - a q * h1
  · show c p * (a q * c q) = a q * c q * c p
    linear_combination (norm := noncomm_ring) h2 * c q - a q * h.cre_cre p q

/-- An annihilator of a listed mode gives zero on the left of the product of the `a q * c q`. -/
theorem IsCAR.ann_vac (h : IsCAR a c) {p : Fin M} {l : List (Fin M)} (hp : p ∈ l) :
    a p * vac a c l = 0 := by
  induction l with
  | nil => simp at hp
  | cons q l ih =>
    have hv : vac a c (q :: l) = a q * c q * vac a c l := by simp [vac]
    rw [hv]
    by_cases hpq : p = q
    · subst hpq
      rw [← mul_assoc, ← mul_assoc, h.ann_sq, zero_mul, zero_mul]
    · have hl : p ∈ l := by simpa [hpq] using hp
      rw [← mul_assoc, (h.commute_pair hpq).1.eq, mul_assoc, ih hl, mul_zero]

/-- A creator of a listed mode gives zero on the right of the product of the `a q * c q`. -/
theorem IsCAR.vac_cre (h : IsCAR a c) {p : Fin M} {l : List (Fin M)} (hp : p ∈ l) :
    vac a c l * c p = 0 := by
  induction l with
  | nil => simp at hp
  | cons q l ih =>
    have hv : vac a c (q :: l) = a q * c q * vac a c l := by simp [vac]
    rw [hv]
    by_cases hl : p ∈ l
    · rw [mul_assoc, ih hl, mul_zero]
    · have hpq : p = q := by simpa [hl] using hp
      subst hpq
      have hc : Commute (c p) (vac a c l) := by
        unfold vac
        apply Commute.list_prod_right
        intro x hx
        obtain ⟨q, hq, rfl⟩ := List.mem_map.1 hx
        exact (h.commute_pair (ne_of_mem_of_not_mem hq hl).symm).2
      rw [mul_assoc, ← hc.eq, ← mul_assoc, mul_assoc (a p), h.cre_sq, mul_zero, zero_mul]
```

**Q.** The orthogonality of different occupations is the physical content. How does it come out?

**A.** From $P\,r_Tc_U\,P=\delta_{TU}P$. The lowest mode $p$ sits innermost, at the right end of $r_T$ and the left end of $c_U$. There are four cases.

- If $p$ is in both sets, write $a_pc_p=1-c_pa_p$. In the second term $a_p$ anticommutes through the remaining creators, reaches $P$ and gives zero. The pair has become 1.
- If $p$ is only in $T$, $a_p$ moves right to $P$ and gives zero.
- If $p$ is only in $U$, $c_p$ moves left to $P$ and gives zero.
- If $p$ is in neither, there is nothing to do.

Repeat with the next mode. If all modes match, $P^2=P$ remains.

In the code, `hA` and `hB` are the outward moves, and `key` is the induction with these four cases. The outer `P` keeps all modes while the strings shrink.

```lean
/-- Overlap of two occupation strings: `P r_T c_U P` equals `P` if `T = U` and zero otherwise. -/
theorem IsCAR.overlap (h : IsCAR a c) (T U : Finset (Fin M)) :
    vac a c (List.finRange M) * annihilators a T (List.finRange M) *
      (creators c U (List.finRange M) * vac a c (List.finRange M)) =
    if T = U then vac a c (List.finRange M) else 0 := by
  have hPa : ∀ p, a p * vac a c (List.finRange M) = 0 := fun p =>
    h.ann_vac (List.mem_finRange p)
  have hPc : ∀ p, vac a c (List.finRange M) * c p = 0 := fun p =>
    h.vac_cre (List.mem_finRange p)
  have hPP : ∀ l, vac a c l * vac a c (List.finRange M) = vac a c (List.finRange M) := by
    intro l
    induction l with
    | nil => simp [vac]
    | cons q l ih =>
      have hv : vac a c (q :: l) = a q * c q * vac a c l := by simp [vac]
      have e := h.ann_cre q q
      rw [if_pos rfl] at e
      rw [hv]
      linear_combination (norm := noncomm_ring)
        a q * c q * ih + e * vac a c (List.finRange M) - c q * hPa q
  have hP := hPP (List.finRange M)
  clear hPP
  generalize vac a c (List.finRange M) = P at *
  have hcons : ∀ q l, creators c U (q :: l) =
      (if q ∈ U then c q else 1) * creators c U l := fun q l => by
    simp only [creators, List.map_cons, List.prod_cons]
  -- an unmatched annihilator moves right until it meets `P`
  have hA : ∀ p l, p ∉ l → a p * (creators c U l * P) = 0 := by
    intro p l
    induction l with
    | nil => intro _; simp [creators, hPa]
    | cons q l ih =>
      intro hp
      rw [List.mem_cons, not_or] at hp
      have e := h.ann_cre p q
      rw [if_neg hp.1] at e
      rw [hcons]
      by_cases hq : q ∈ U
      · rw [if_pos hq]
        linear_combination (norm := noncomm_ring) e * creators c U l * P - c q * ih hp.2
      · rw [if_neg hq, one_mul]
        exact ih hp.2
  -- an unmatched creator moves left until it meets `P`
  have hB : ∀ p l, p ∉ l → P * annihilators a T l * c p = 0 := by
    intro p l
    induction l with
    | nil => intro _; simp [annihilators, hPc]
    | cons q l ih =>
      intro hp
      rw [List.mem_cons, not_or] at hp
      have e := h.ann_cre q p
      rw [if_neg (Ne.symm hp.1)] at e
      rw [annihilators_cons]
      by_cases hq : q ∈ T
      · rw [if_pos hq]
        linear_combination (norm := noncomm_ring)
          P * annihilators a T l * e - ih hp.2 * a q
      · rw [if_neg hq, mul_one]
        exact ih hp.2
  have key : ∀ l : List (Fin M), l.Nodup →
      P * annihilators a T l * (creators c U l * P) =
        if ∀ p ∈ l, (p ∈ T ↔ p ∈ U) then P else 0 := by
    intro l
    induction l with
    | nil => intro _; simp [annihilators, creators, hP]
    | cons p l ih =>
      intro hn
      obtain ⟨hp, hl⟩ := List.nodup_cons.1 hn
      have e := h.ann_cre p p
      rw [if_pos rfl] at e
      rw [annihilators_cons, hcons]
      by_cases hT : p ∈ T <;> by_cases hU : p ∈ U
      · rw [if_pos hT, if_pos hU]
        have h1 : P * (annihilators a T l * a p) * (c p * creators c U l * P) =
            P * annihilators a T l * (creators c U l * P) := by
          linear_combination (norm := noncomm_ring)
            P * annihilators a T l * e * (creators c U l * P)
              - P * annihilators a T l * c p * hA p l hp
        rw [h1, ih hl]
        simp [hT, hU]
      · rw [if_pos hT, if_neg hU]
        have h1 : P * (annihilators a T l * a p) * (1 * creators c U l * P) = 0 := by
          linear_combination (norm := noncomm_ring) P * annihilators a T l * hA p l hp
        rw [h1]
        simp [hT, hU]
      · rw [if_neg hT, if_pos hU]
        have h1 : P * (annihilators a T l * 1) * (c p * creators c U l * P) = 0 := by
          linear_combination (norm := noncomm_ring) hB p l hp * (creators c U l * P)
        rw [h1]
        simp [hT, hU]
      · rw [if_neg hT, if_neg hU, mul_one, one_mul, ih hl]
        simp [hT, hU]
  rw [key _ (List.nodup_finRange M)]
  simp [Finset.ext_iff]
```

**Q.** What does `linear_combination (norm := noncomm_ring)` do there? Operators don't commute.

**A.** It is the device that carries the calculation. You supply known equations, multiplied by ring elements on the left or right, and the tactic checks that their combination accounts for the difference between the two sides of the goal. The default normaliser expects commuting variables; `noncomm_ring` expands products while keeping their order.

In the matched case, `e` is $a_pc_p+c_pa_p=1$. It is multiplied by $Pr$ on the left and $CP$ on the right, where $r$ and $C$ are the remaining strings. Subtracting $Prc_p$ times the equation $a_pCP=0$ leaves $Pra_pc_pCP=PrCP$. The physicist still chooses the relations; the tactic does the expansion.

**Q.** Orthogonality doesn't give completeness. Could states be missing?

**A.** No. Let $E$ be the sum of $c_SP_lr_S$ over subsets $S$ of a list $l$ of distinct modes, with $P_l$ the product of its pairs. Put a new mode $p$ in front. Since $a_pc_p$ commutes with $c_S$, the terms with $p$ empty sum to $a_pc_pE$. With $p$ occupied, $c_pa_pc_p=c_p$ turns each term into $c_p(c_SP_lr_S)a_p$. The new sum is
$$a_pc_pE+c_pEa_p ,$$
which is 1 if $E=1$. The empty list gives 1. In the proof, `h1` and `h2` are the empty and occupied cases.

```lean
/-- For any list of distinct modes, the operators `c_S P r_S` built from these modes sum to 1. -/
theorem IsCAR.resolution (h : IsCAR a c) (l : List (Fin M)) (hn : l.Nodup) :
    ∑ S ∈ l.toFinset.powerset, creators c S l * vac a c l * annihilators a S l = 1 := by
  induction l with
  | nil => simp [creators, vac, annihilators]
  | cons p l ih =>
    obtain ⟨hp, hl⟩ := List.nodup_cons.1 hn
    have e := h.ann_cre p p
    rw [if_pos rfl] at e
    have hv : vac a c (p :: l) = a p * c p * vac a c l := by simp [vac]
    have hcons : ∀ S, creators c S (p :: l) =
        (if p ∈ S then c p else 1) * creators c S l := fun S => by
      simp only [creators, List.map_cons, List.prod_cons]
    have hcomm : ∀ S, Commute (a p * c p) (creators c S l) := by
      intro S
      unfold creators
      apply Commute.list_prod_right
      intro x hx
      obtain ⟨q, hq, rfl⟩ := List.mem_map.1 hx
      show Commute (a p * c p) (if q ∈ S then c q else 1)
      split_ifs
      · exact (h.commute_pair (ne_of_mem_of_not_mem hq hp)).2.symm
      · exact Commute.one_right _
    -- mode `p` empty
    have h1 : ∀ S ∈ l.toFinset.powerset,
        creators c S (p :: l) * vac a c (p :: l) * annihilators a S (p :: l) =
          a p * c p * (creators c S l * vac a c l * annihilators a S l) := by
      intro S hS
      have hpS : p ∉ S := fun hm => hp (List.mem_toFinset.1 (Finset.mem_powerset.1 hS hm))
      rw [hcons, annihilators_cons, hv, if_neg hpS, if_neg hpS]
      linear_combination (norm := noncomm_ring)
        (-1 : R) * (hcomm S).eq * vac a c l * annihilators a S l
    -- mode `p` occupied
    have h2 : ∀ S ∈ l.toFinset.powerset,
        creators c (insert p S) (p :: l) * vac a c (p :: l) *
            annihilators a (insert p S) (p :: l) =
          c p * (creators c S l * vac a c l * annihilators a S l) * a p := by
      intro S _
      have hC : creators c (insert p S) l = creators c S l :=
        congrArg List.prod (List.map_congr_left fun q hq => by
          simp [ne_of_mem_of_not_mem hq hp])
      have hA : annihilators a (insert p S) l = annihilators a S l :=
        congrArg List.prod (List.map_congr_left fun q hq => by
          simp [ne_of_mem_of_not_mem (List.mem_reverse.1 hq) hp])
      have hcac : c p * (a p * c p) = c p := by
        linear_combination (norm := noncomm_ring) c p * e - h.cre_sq p * a p
      rw [hcons, annihilators_cons, hv, if_pos (Finset.mem_insert_self p S),
        if_pos (Finset.mem_insert_self p S), hC, hA]
      linear_combination (norm := noncomm_ring)
        hcac * creators c S l * vac a c l * annihilators a S l * a p
          - c p * (hcomm S).eq * vac a c l * annihilators a S l * a p
    rw [List.toFinset_cons, Finset.sum_powerset_insert (by simpa using hp),
      Finset.sum_congr rfl h1, Finset.sum_congr rfl h2, ← Finset.mul_sum,
      ← Finset.sum_mul, ← Finset.mul_sum, ih hl, mul_one, mul_one, e]
```

The product rule then follows from $e_{ST}e_{UV}=c_S(Pr_Tc_UP)r_V$.

```lean
/-- The operators `e_ST = c_S P r_T` multiply as matrix units, `e_ST e_UV = δ_TU e_SV`,
and the diagonal ones sum to the identity. -/
theorem IsCAR.matrix_units (h : IsCAR a c) :
    (∀ S T U V, matrixUnit a c S T * matrixUnit a c U V =
      if T = U then matrixUnit a c S V else 0) ∧
    ∑ S, matrixUnit a c S S = 1 := by
  constructor
  · intro S T U V
    unfold matrixUnit
    have hov := h.overlap T U
    generalize vac a c (List.finRange M) = P at *
    calc _ = creators c S (List.finRange M) * (P * annihilators a T (List.finRange M) *
          (creators c U (List.finRange M) * P)) * annihilators a V (List.finRange M) := by
          simp only [mul_assoc]
      _ = _ := by
          rw [hov]
          split_ifs <;> simp
  · have hr := h.resolution (List.finRange M) (List.nodup_finRange M)
    have hu : (List.finRange M).toFinset = Finset.univ := by ext; simp
    rw [hu, Finset.powerset_univ] at hr
    exact hr
```

**Q.** Might some of these operators be zero?

**A.** Not if $1\ne0$ in the ring. Since $e_{UU}=e_{US}e_{ST}e_{TU}$, one vanishing $e_{ST}$ would kill every diagonal unit, and their sum is 1.

```lean
/-- In a nontrivial ring none of the operators `e_ST` vanishes. -/
theorem IsCAR.matrixUnit_ne_zero [Nontrivial R] (h : IsCAR a c) (S T : Finset (Fin M)) :
    matrixUnit a c S T ≠ 0 := by
  obtain ⟨hm, hs⟩ := h.matrix_units
  intro h0
  refine one_ne_zero (α := R) (hs.symm.trans (Finset.sum_eq_zero fun U _ => ?_))
  have hU : matrixUnit a c U U =
      matrixUnit a c U S * matrixUnit a c S T * matrixUnit a c T U := by
    rw [hm, if_pos rfl, hm, if_pos rfl]
  rw [hU, h0, mul_zero, zero_mul]
```

**Q.** Does every operator then have a matrix in this basis?

**A.** Yes, with entries in the ring. Set $x_{ST}=\sum_U e_{US}\,x\,e_{TU}$. The product rule gives
$$x_{ST}e_{VW}=e_{VS}\,x\,e_{TW}=e_{VW}x_{ST},$$
so the entries commute with all matrix units, and
$$\sum_{S,T}x_{ST}e_{ST}=\sum_{S,T}e_{SS}\,x\,e_{TT}=x .$$
`hR` and `hL` are the two halves of the first line.

```lean
/-- The coefficient `x_ST = Σ_U e_US x e_TU` of a ring element `x`. -/
def component (a c : Fin M → R) (x : R) (S T : Finset (Fin M)) : R :=
  ∑ U, matrixUnit a c U S * x * matrixUnit a c T U

/-- Every ring element is `x = Σ_ST x_ST e_ST`, with coefficients `x_ST` that commute with
all the matrix units. -/
theorem IsCAR.expansion (h : IsCAR a c) (x : R) :
    (∀ S T V W, Commute (component a c x S T) (matrixUnit a c V W)) ∧
    ∑ S, ∑ T, component a c x S T * matrixUnit a c S T = x := by
  obtain ⟨hm, hs⟩ := h.matrix_units
  have hR : ∀ S T V W, component a c x S T * matrixUnit a c V W =
      matrixUnit a c V S * x * matrixUnit a c T W := by
    intro S T V W
    simp only [component, Finset.sum_mul, mul_assoc, hm, mul_ite, mul_zero,
      Finset.sum_ite_eq', Finset.mem_univ, if_true]
  have hL : ∀ S T V W, matrixUnit a c V W * component a c x S T =
      matrixUnit a c V S * x * matrixUnit a c T W := by
    intro S T V W
    simp only [component, Finset.mul_sum, ← mul_assoc, hm, ite_mul, zero_mul,
      Finset.sum_ite_eq, Finset.mem_univ, if_true]
  refine ⟨fun S T V W => (hR S T V W).trans (hL S T V W).symm, ?_⟩
  simp_rw [hR, ← Finset.mul_sum, ← Finset.sum_mul, hs]
  simp
```

The entries need not be numbers: if the ring also describes a second system, they can act on it. The theorem does not classify representations up to unitary equivalence. For electronic structure in a finite orthonormal spin-orbital basis, this is the algebra behind writing an operator as a matrix between Slater determinants.

**Q.** Does anything satisfy the relations?

**A.** Two Jordan–Wigner modes do, as integer matrices with transposes for creators. The entry $-1$ is the sign for passing the occupied mode 0, and `decide +kernel` checks each relation by computation.

```lean
/-- Jordan–Wigner annihilators of two modes in the basis `|00⟩, |01⟩, |10⟩, |11⟩`. -/
def jwAnn : Fin 2 → Matrix (Fin 4) (Fin 4) ℤ :=
  ![!![0, 0, 1, 0; 0, 0, 0, 1; 0, 0, 0, 0; 0, 0, 0, 0],
    !![0, 1, 0, 0; 0, 0, 0, 0; 0, 0, 0, -1; 0, 0, 0, 0]]

/-- The two Jordan–Wigner matrices and their transposes satisfy the anticommutation relations. -/
theorem isCAR_witness : IsCAR jwAnn (fun p => (jwAnn p)ᵀ) where
  ann_sq := by decide +kernel
  cre_sq := by decide +kernel
  ann_ann := by decide +kernel
  cre_cre := by decide +kernel
  ann_cre := by decide +kernel

end FermionMatrixUnits
```

```lean
#print axioms FermionMatrixUnits.IsCAR.matrix_units
-- 'FermionMatrixUnits.IsCAR.matrix_units' depends on axioms: [propext, Classical.choice, Quot.sound]
#print axioms FermionMatrixUnits.IsCAR.matrixUnit_ne_zero
-- 'FermionMatrixUnits.IsCAR.matrixUnit_ne_zero' depends on axioms: [propext, Classical.choice, Quot.sound]
#print axioms FermionMatrixUnits.IsCAR.expansion
-- 'FermionMatrixUnits.IsCAR.expansion' depends on axioms: [propext, Classical.choice, Quot.sound]
```
